import Mathlib

/-!
# Meniscus profiles and resting offset of a floating die on a tilted stage

A square die of side Ls, thickness ts and density rs floats on a liquid film of height hs, density rl and surface tension gam. The film is pinned to the die and to an equal, parallel pad tilted by al radians; gs is the gravitational acceleration. xs is the die's downhill offset, pd the pressure at the centre of its underside relative to the surrounding gas, and z the distance from the pad.

For a static thin film with small meniscus slopes, hydrostatics and the Young–Laplace law displace the downhill and uphill menisci downhill by w+b and w−b respectively, with shear
w = xs·z/hs + rl·gs·Ls·sin(al)·z·(hs−z)/(4·gam)
and bulge
b = pd·z·(hs−z)/(2·gam) + rl·gs·cos(al)·z·(hs−z)·(2·hs−z)/(6·gam).

These profiles and the formula for the resting offset xeqs are taken as given. All parameters are positive.
-/

open Real

namespace MeniscusProfilesAndRestingOffsetOf

/-- At the pad, z = 0, the displacement w + b of the downhill meniscus vanishes: adding it to xs leaves xs unchanged. -/
theorem downhill_meniscus_pinned_at_pad (hs xs Ls gs gam rl pd al : ℝ) (hhs : 0 < hs) (hxs : 0 < xs) (hLs : 0 < Ls)
    (hgs : 0 < gs) (hgam : 0 < gam) (hrl : 0 < rl) (hpd : 0 < pd) (hal : 0 < al) :
    xs * 0 / hs + rl * gs * Ls * sin al / (2 * gam) * 0 * (hs - 0) / 2 + (pd * 0 * (hs - 0) / (2 * gam) + rl * gs * cos al * 0 * (hs - 0) * (2 * hs - 0) / (6 * gam)) + xs = xs := by
  ring

/-- At the die, z = hs, the displacement w + b of the downhill meniscus equals the die's offset xs. -/
theorem downhill_meniscus_pinned_at_die (hs xs Ls gs gam rl pd al : ℝ) (hhs : 0 < hs) (hxs : 0 < xs) (hLs : 0 < Ls)
    (hgs : 0 < gs) (hgam : 0 < gam) (hrl : 0 < rl) (hpd : 0 < pd) (hal : 0 < al) :
    xs * hs / hs + rl * gs * Ls * sin al / (2 * gam) * hs * (hs - hs) / 2 + (pd * hs * (hs - hs) / (2 * gam) + rl * gs * cos al * hs * (hs - hs) * (2 * hs - hs) / (6 * gam)) = xs := by
  field_simp
  ring

/-- At the die, z = hs, the displacement w − b of the uphill meniscus equals the die's offset xs. -/
theorem uphill_meniscus_pinned_at_die (hs xs Ls gs gam rl pd al : ℝ) (hhs : 0 < hs) (hxs : 0 < xs) (hLs : 0 < Ls)
    (hgs : 0 < gs) (hgam : 0 < gam) (hrl : 0 < rl) (hpd : 0 < pd) (hal : 0 < al) :
    xs * hs / hs + rl * gs * Ls * sin al / (2 * gam) * hs * (hs - hs) / 2 - (pd * hs * (hs - hs) / (2 * gam) + rl * gs * cos al * hs * (hs - hs) * (2 * hs - hs) / (6 * gam)) = xs := by
  field_simp
  ring

/-- The resting offset xeqs = gs·Ls·hs·sin(al)·(rs·ts + rl·hs/2)/(2·gam), divided by its small-tilt, light-film form rs·gs·ts·Ls·hs·al/(2·gam), equals (sin(al)/al)·(1 + rl·hs/(2·rs·ts)). -/
theorem ratio_of_resting_offset_to_light_film_offset (hs Ls gs gam rl rs ts al xeqs : ℝ) (hhs : 0 < hs) (hLs : 0 < Ls) (hgs : 0 < gs)
    (hgam : 0 < gam) (hrl : 0 < rl) (hrs : 0 < rs) (hts : 0 < ts) (hal : 0 < al)
    (exeqs : xeqs = gs * Ls * hs * sin al / (2 * gam) * (rs * ts + rl * hs / 2)) :
    xeqs / (rs * gs * ts * Ls * hs * al / (2 * gam)) = sin al / al * (1 + rl * hs / (2 * rs * ts)) := by
  subst exeqs
  field_simp

/-- At the pad, z = 0, the slope db/dz of the bulge is pd·hs/(2·gam) + rl·gs·hs²·cos(al)/(3·gam). -/
theorem bulge_slope_at_pad (hs gs gam rl pd al : ℝ) (hhs : 0 < hs) (hgs : 0 < gs) (hgam : 0 < gam) (hrl : 0 < rl)
    (hpd : 0 < pd) (hal : 0 < al) :
    deriv (fun z ↦ pd * z * (hs - z) / (2 * gam) + rl * gs * cos al * z * (hs - z) * (2 * hs - z) / (6 * gam)) 0 = pd * hs / (2 * gam) + rl * gs * hs ^ 2 * cos al / (3 * gam) := by
  have hder : HasDerivAt (fun z ↦ pd * z * (hs - z) / (2 * gam) + rl * gs * cos al * z * (hs - z) * (2 * hs - z) / (6 * gam)) _ 0 :=
    ((((hasDerivAt_id' _).const_mul pd).fun_mul ((hasDerivAt_id' _).const_sub hs)).div_const (2 * gam)).fun_add (((((hasDerivAt_id' _).const_mul (rl * gs * cos al)).fun_mul ((hasDerivAt_id' _).const_sub hs)).fun_mul ((hasDerivAt_id' _).const_sub (2 * hs))).div_const (6 * gam))
  rw [hder.deriv]
  ring

/-- At the die, z = hs, the slope db/dz of the bulge is −pd·hs/(2·gam) − rl·gs·hs²·cos(al)/(6·gam). -/
theorem bulge_slope_at_die (hs gs gam rl pd al : ℝ) (hhs : 0 < hs) (hgs : 0 < gs) (hgam : 0 < gam) (hrl : 0 < rl)
    (hpd : 0 < pd) (hal : 0 < al) :
    deriv (fun z ↦ pd * z * (hs - z) / (2 * gam) + rl * gs * cos al * z * (hs - z) * (2 * hs - z) / (6 * gam)) hs = (-pd) * hs / (2 * gam) - rl * gs * hs ^ 2 * cos al / (6 * gam) := by
  have hder : HasDerivAt (fun z ↦ pd * z * (hs - z) / (2 * gam) + rl * gs * cos al * z * (hs - z) * (2 * hs - z) / (6 * gam)) _ hs :=
    ((((hasDerivAt_id' _).const_mul pd).fun_mul ((hasDerivAt_id' _).const_sub hs)).div_const (2 * gam)).fun_add (((((hasDerivAt_id' _).const_mul (rl * gs * cos al)).fun_mul ((hasDerivAt_id' _).const_sub hs)).fun_mul ((hasDerivAt_id' _).const_sub (2 * hs))).div_const (6 * gam))
  rw [hder.deriv]
  ring

end MeniscusProfilesAndRestingOffsetOf
